import Mathlib

/-!
# Chlorine coverage and mean clearing rate in silicon etching with pulsed bias

A silicon film is etched in a chlorine plasma under constant fluxes, with the wafer bias switched on and off periodically. Chlorine sticks to empty surface sites. Ions clear covered sites in proportion to the coverage, and only while the bias is on.

A is the chlorination rate per empty site, and B is the clearing rate per covered site with bias on. P is the pulse period and D the fraction of it with bias on. In the periodic state, u0 is the fraction of empty sites when the bias turns on and u1 the fraction when it turns off. The time t counts from the moment the bias turns on, and thon is the coverage at t in the on phase. The decay factors are xs = exp(−(A + B)DP) for the on phase and ys = exp(−A(1 − D)P) for the off phase.
-/

open Real

namespace ChlorineCoverageAndMeanClearingRate

/-- The time derivative of the on-phase coverage equals the chlorination rate of the empty sites minus the clearing rate of the covered sites, A(1 − θ) − Bθ, where θ is the coverage thon. -/
theorem on_phase_coverage_satisfies_rate_equation (A B D P t xs ys u1 u0 thon : ℝ) (hA : 0 < A) (hB : 0 < B) (hD : 0 < D) (hP : 0 < P)
    (ht : 0 < t) (hne : 1 - xs * ys ≠ 0)
    (hne1 : 1 - exp ((-(A + B)) * D * P) * exp ((-A) * (1 - D) * P) ≠ 0)
    (exs : xs = exp ((-(A + B)) * D * P)) (eys : ys = exp ((-A) * (1 - D) * P))
    (eu1 : u1 = B / (A + B) * (1 - xs) / (1 - xs * ys)) (eu0 : u0 = ys * u1)
    (ethon : thon = A / (A + B) + (B / (A + B) - u0) * exp ((-(A + B)) * t)) :
    deriv (fun t ↦ A / (A + B) + (B / (A + B) - exp ((-A) * (1 - D) * P) * (B / (A + B) * (1 - exp ((-(A + B)) * D * P)) / (1 - exp ((-(A + B)) * D * P) * exp ((-A) * (1 - D) * P)))) * exp ((-(A + B)) * t)) t = A * (1 - thon) - B * thon := by
  subst ethon eu0 eu1 eys exs
  have hder : HasDerivAt (fun t ↦ A / (A + B) + (B / (A + B) - exp ((-A) * (1 - D) * P) * (B / (A + B) * (1 - exp ((-(A + B)) * D * P)) / (1 - exp ((-(A + B)) * D * P) * exp ((-A) * (1 - D) * P)))) * exp ((-(A + B)) * t)) _ t :=
    (((hasDerivAt_id' _).const_mul (-(A + B))).exp.const_mul (B / (A + B) - exp ((-A) * (1 - D) * P) * (B / (A + B) * (1 - exp ((-(A + B)) * D * P)) / (1 - exp ((-(A + B)) * D * P) * exp ((-A) * (1 - D) * P))))).const_add (A / (A + B))
  rw [hder.deriv]
  field_simp
  ring

/-- At the end of the on phase, t = DP, the formula for the on-phase coverage gives 1 − u1. -/
theorem coverage_at_bias_turn_off (A B D P xs ys u1 : ℝ) (hA : 0 < A) (hB : 0 < B) (hD : 0 < D) (hP : 0 < P)
    (hne : 1 - xs * ys ≠ 0)
    (hne1 : 1 - exp ((-(A + B)) * D * P) * exp ((-A) * (1 - D) * P) ≠ 0)
    (exs : xs = exp ((-(A + B)) * D * P)) (eys : ys = exp ((-A) * (1 - D) * P))
    (eu1 : u1 = B / (A + B) * (1 - xs) / (1 - xs * ys)) :
    A / (A + B) + (B / (A + B) - exp ((-A) * (1 - D) * P) * (B / (A + B) * (1 - exp ((-(A + B)) * D * P)) / (1 - exp ((-(A + B)) * D * P) * exp ((-A) * (1 - D) * P)))) * exp ((-(A + B)) * (D * P)) = 1 - u1 := by
  subst eu1 eys exs
  grind

/-- When the bias turns on, the coverage differs from its steady on-phase value A/(A + B) by B/(A + B) − u0, which equals [B/(A + B)](1 − ys)/(1 − xs·ys). -/
theorem excess_coverage_at_bias_turn_on (A B D P xs ys u1 u0 : ℝ) (hA : 0 < A) (hB : 0 < B) (hD : 0 < D) (hP : 0 < P)
    (hne : 1 - xs * ys ≠ 0) (exs : xs = exp ((-(A + B)) * D * P))
    (eys : ys = exp ((-A) * (1 - D) * P)) (eu1 : u1 = B / (A + B) * (1 - xs) / (1 - xs * ys))
    (eu0 : u0 = ys * u1) :
    B / (A + B) - u0 = B / (A + B) * (1 - ys) / (1 - xs * ys) := by
  subst eu0 eu1 eys exs
  grind

/-- The mean clearing rate for an on phase at steady coverage and the fast-pulsing value of the stored-chlorine contribution add up to DAB/(A + DB). -/
theorem fast_pulsing_rate_terms_combine (A B D : ℝ) (hA : 0 < A) (hB : 0 < B) (hD : 0 < D) :
    D * A * B / (A + B) + (B / (A + B)) ^ 2 * (A + B) * D * A * (1 - D) / (A + D * B) = D * A * B / (A + D * B) := by
  field_simp
  ring

end ChlorineCoverageAndMeanClearingRate
